import Mathlib

/-!
# Light shift of a clock transition in a deep optical lattice

An atom with two clock states moves along a standing light wave. In recoil energies E_R, with x = kz, each state's Hamiltonian is −∂²/∂x² − Au·cos²x − Qu·sin²x − Bu²·cos⁴x (electric-dipole, magnetic-dipole plus electric-quadrupole, and hyperpolarisability terms). The depth u, in units of E_R, is large; A−1, Q and Bu count to first order.

ad, aq and bb are E_R times the excited-minus-ground differences of A, Q and B; ad is proportional to the detuning from the electric-dipole magic frequency. jj is the vibrational quantum number, unchanged by the transition; s = jj+1/2 and Nn = s²+1/4. M1u and M2u are the series for ⟨sin²x⟩ and ⟨sin⁴x⟩ in the potential u·sin²x through u^(−3/2), taken as given. shift is h times the clock frequency shift with these averages kept through 1/u; nextterm is the next correction.
-/

open Real

namespace LightShiftOfAClockTransition

/-- With s = jj + 1/2, the factor s² + 1/4 equals jj² + jj + 1/2. -/
theorem anharmonic_factor_in_quantum_number (jj : ℝ) :
    (jj + 1 / 2) ^ 2 + 1 / 4 = jj ^ 2 + jj + 1 / 2 := by
  ring

/-- The sum jj(jj − 1) + (2jj + 1)² + (jj + 1)(jj + 2) equals 6(jj² + jj + 1/2). Its three terms are the squared coefficients of (c + c†)²|jj⟩, for harmonic-oscillator ladder operators c and c†. -/
theorem quartic_ladder_coefficients_sum (jj : ℝ) :
    jj * (jj - 1) + (2 * jj + 1) ^ 2 + (jj + 1) * (jj + 2) = 6 * (jj ^ 2 + jj + 1 / 2) := by
  ring

/-- For positive u and s, the derivative with respect to u of the truncated band energy 2s√u − (s² + 1/4)/2 − s(4s² + 3)/(32√u) equals M1u = s/√u + s(4s² + 3)/(64u^(3/2)). -/
theorem band_energy_series_depth_derivative_eq_first_moment (u s M1u : ℝ) (hu : 0 < u) (hs : 0 < s)
    (eM1u : M1u = s * (1 / √u) - (-s) * (4 * s ^ 2 + 3) / 32 * (1 / √u) ^ 3 / 2) :
    deriv (fun u ↦ 2 * s / (1 / √u) + (-(s ^ 2 + 1 / 4)) / 2 + (-s) * (4 * s ^ 2 + 3) / 32 * (1 / √u)) u = M1u := by
  subst eM1u
  have hder : HasDerivAt (fun u ↦ 2 * s / (1 / √u) + (-(s ^ 2 + 1 / 4)) / 2 + (-s) * (4 * s ^ 2 + 3) / 32 * (1 / √u)) _ u :=
    (((hasDerivAt_const _ (2 * s)).fun_div ((hasDerivAt_const _ 1).fun_div ((hasDerivAt_id' _).sqrt (by positivity)) (by positivity)) (by positivity)).add_const ((-(s ^ 2 + 1 / 4)) / 2)).fun_add (((hasDerivAt_const _ 1).fun_div ((hasDerivAt_id' _).sqrt (by positivity)) (by positivity)).const_mul ((-s) * (4 * s ^ 2 + 3) / 32))
  rw [hder.deriv]
  field_simp
  ring

/-- For positive u and s, the first-order level difference −ad·u + (ad − aq)·u·M1u − bb·u²(1 − 2·M1u + M2u), with the truncated series for the two averages, equals shift + nextterm. Here shift = (ad − aq)s√u − (ad + (3/2)bb·Nn)u + 2bb·s·u^(3/2) − bb·u² and nextterm = s(4s² + 3)(ad − aq)/(64√u) + s(12s² + 25)bb·√u/32. -/
theorem light_shift_from_moments_eq_shift_add_next_term (u s ad aq bb M1u M2u nextterm Nn shift : ℝ) (hu : 0 < u) (hs : 0 < s)
    (eM1u : M1u = s * (1 / √u) - (-s) * (4 * s ^ 2 + 3) / 32 * (1 / √u) ^ 3 / 2)
    (eM2u : M2u = 3 / 2 * (s ^ 2 + 1 / 4) * (1 / √u) ^ 2 + (-s) * (4 * s ^ 2 + 11) / 16 * (1 / √u) ^ 3)
    (enextterm : nextterm = s * (4 * s ^ 2 + 3) / 64 * (ad - aq) / √u + s * (12 * s ^ 2 + 25) / 32 * bb * √u)
    (eNn : Nn = s ^ 2 + 1 / 4)
    (eshift : shift = (ad - aq) * s * √u - (ad + 3 / 2 * bb * Nn) * u + 2 * bb * s * (√u) ^ 3 - bb * u ^ 2) :
    (-ad) * u + (ad - aq) * u * M1u - bb * u ^ 2 * (1 - 2 * M1u + M2u) = shift + nextterm := by
  subst eshift eNn enextterm eM2u eM1u
  grind

/-- For s > 0, the cubic C(w) = 2w³/s − 5w² + 4sw − (3/2)(s² + 1/4), which appears in the condition C(√u) = aq/bb for the operational magic depth, takes the value 5s²/2 − 3/8 at w = 2s, where the vibrational energy 2sw equals the barrier height w². -/
theorem operational_magic_cubic_at_barrier (s : ℝ) (hs : 0 < s) :
    2 * (2 * s) ^ 3 / s - 5 * (2 * s) ^ 2 + 4 * s * (2 * s) - 3 / 2 * (s ^ 2 + 1 / 4) = 5 / 2 * s ^ 2 - 3 / 8 := by
  field_simp
  ring

end LightShiftOfAClockTransition
